import Mathlib

/-!
# Spin–orbit curves of a ²P atom with a closed-shell partner

A ²P atom (p¹ or p⁵) and a closed-shell partner are clamped on one axis. Only the six ²P states are kept, with the free-atom spin–orbit operator z L·S. The constant z is positive for p¹ and negative for p⁵; the atomic levels are z/2 (j=3/2) and −z (j=1/2).

vs and vp are the spin-free ²Σ and ²Π energies at one separation. Ω is the axial projection of electronic angular momentum, and V33 is the |Ω|=3/2 energy. The |Ω|=1/2 block has diagonal elements vs and vp−z/2 and coupling z/√2. Vlo and Vup are its lower and upper eigenvalues, Wg is their gap, and wlo is the lower state's Σ weight. Their closed forms are taken as hypotheses. For p⁵, gfun is the shift of the interaction Vlo−z/2 from vs. zp and dp stand for z and vs−vp when both are positive.
-/

open Real

namespace SpinOrbitCurvesOfAP

/-- The squared gap between the two |Ω| = 1/2 curves equals (vs − vp)² + (vs − vp)z + 9z²/4. -/
theorem omega_half_gap_squared (vs vp z Wg : ℝ) (eWg : Wg = √((vs - vp + z / 2) ^ 2 + 2 * z ^ 2)) :
    Wg ^ 2 = (vs - vp) ^ 2 + (vs - vp) * z + 9 * z ^ 2 / 4 := by
  subst eWg
  rw [Real.sq_sqrt (by positivity)]
  ring

/-- For a nonzero gap, the Σ weight wlo = (1 − (vs − vp + z/2)/Wg)/2 of the lower |Ω| = 1/2 state and its energy Vlo satisfy wlo·(z² + 2(Vlo − vs)²) = z². -/
theorem lower_state_sigma_weight_relation (vs vp z Wg Vlo wlo : ℝ) (hne : Wg ≠ 0) (eWg : Wg = √((vs - vp + z / 2) ^ 2 + 2 * z ^ 2))
    (eVlo : Vlo = (vs + vp) / 2 - z / 4 - Wg / 2)
    (ewlo : wlo = (1 - (vs - vp + z / 2) / Wg) / 2) :
    wlo * (z ^ 2 + 2 * (Vlo - vs) ^ 2) = z ^ 2 := by
  subst ewlo eVlo eWg
  grind

/-- The three spin–orbit curves add up to vs + 2vp, whatever the spin–orbit constant. -/
theorem sum_of_omega_curves_independent_of_spin_orbit (vs vp z V33 Wg Vlo Vup : ℝ) (eV33 : V33 = vp + z / 2)
    (eWg : Wg = √((vs - vp + z / 2) ^ 2 + 2 * z ^ 2))
    (eVlo : Vlo = (vs + vp) / 2 - z / 4 - Wg / 2)
    (eVup : Vup = (vs + vp) / 2 - z / 4 + Wg / 2) :
    V33 + Vup + Vlo = vs + 2 * vp := by
  subst eVup eVlo eWg eV33
  ring

/-- The spin-free Σ energy equals the sum of the two |Ω| = 1/2 energies, minus the |Ω| = 3/2 energy, plus the spin–orbit constant. -/
theorem sigma_curve_from_omega_curves (vs vp z V33 Wg Vlo Vup : ℝ) (eV33 : V33 = vp + z / 2)
    (eWg : Wg = √((vs - vp + z / 2) ^ 2 + 2 * z ^ 2))
    (eVlo : Vlo = (vs + vp) / 2 - z / 4 - Wg / 2)
    (eVup : Vup = (vs + vp) / 2 - z / 4 + Wg / 2) :
    Vup + Vlo - V33 + z = vs := by
  subst eVup eVlo eWg eV33
  ring

/-- For positive spin–orbit constant zp and positive Σ–Π difference dp, the squared coupling 2dp²/9 between the j = 3/2 and j = 1/2 states of the |Ω| = 1/2 block, divided by the difference 3zp/2 + dp/3 of their diagonal elements, equals 4dp²/(3(9zp + 2dp)). -/
theorem coupled_basis_coupling_squared_over_diagonal_difference (zp dp : ℝ) (hzp : 0 < zp) (hdp : 0 < dp) :
    2 * dp ^ 2 / 9 / (3 * zp / 2 + dp / 3) = 4 * dp ^ 2 / (3 * (9 * zp + 2 * dp)) := by
  field_simp
  ring

/-- The lower |Ω| = 1/2 energy, measured from the j = 3/2 atomic level z/2, minus the spin-free Σ energy equals gfun = −(vs − vp + 3z/2 + Wg)/2. -/
theorem lower_curve_shift_from_sigma_curve (vs vp z Wg Vlo gfun : ℝ) (eWg : Wg = √((vs - vp + z / 2) ^ 2 + 2 * z ^ 2))
    (eVlo : Vlo = (vs + vp) / 2 - z / 4 - Wg / 2)
    (egfun : gfun = (-(vs - vp + 3 * z / 2 + Wg)) / 2) :
    Vlo - z / 2 - vs = gfun := by
  subst egfun eVlo eWg
  ring

end SpinOrbitCurvesOfAP
